import Mathlib

/-!
# Extrinsic breakdown of oxides with an exponential defect density

An oxide of thickness Xs is under constant voltage Vs; Ws is a second voltage. A uniform oxide of thickness x breaks down at time taus·exp(Gs·x/Vs), with constants taus (a time) and Gs (a field). A defect with equivalent thinning xs breaks down like a uniform oxide of thickness Xs − xs. By time ts, the defects with thinning of at least xcs, the critical thinning at Vs, have failed. Defects are independent and Poisson distributed. Their mean number per area with thinning at least x is Ds·exp(−x/lams), with total defect density Ds and decay length lams. For a capacitor of area As, lnus is ln u at Vs, where u = −ln(1 − F) and F is the failure fraction at time ts, between taus and the breakdown of the defect-free oxide. The Weibull shape parameter at Vs is bs = Vs/(Gs·lams).
-/

open Real

namespace ExtrinsicBreakdownOfOxidesWithAn

/-- The derivative of a defect's lifetime with respect to its equivalent thinning is −Gs/Vs times that lifetime. -/
theorem deriv_defect_lifetime_wrt_thinning (Xs xs Gs Vs taus : ℝ) (hXs : 0 < Xs) (hxs : 0 < xs) (hGs : 0 < Gs) (hVs : 0 < Vs)
    (htaus : 0 < taus) :
    deriv (fun xs ↦ taus * exp (Gs * (Xs - xs) / Vs)) xs = (-(Gs / Vs)) * taus * exp (Gs * (Xs - xs) / Vs) := by
  have hder : HasDerivAt (fun xs ↦ taus * exp (Gs * (Xs - xs) / Vs)) _ xs :=
    ((((hasDerivAt_id' _).const_sub Xs).const_mul Gs).div_const Vs).exp.const_mul taus
  rw [hder.deriv]
  ring

/-- For the exponential defect density, ln u is linear in ln(ts/taus), with the Weibull shape parameter bs as slope and ln(As·Ds) − Xs/lams as intercept. -/
theorem log_u_linear_in_log_time (Xs Gs Vs taus ts As Ds lams bs xcs lnus : ℝ) (hXs : 0 < Xs) (hGs : 0 < Gs)
    (hVs : 0 < Vs) (htaus : 0 < taus) (hts : 0 < ts) (hAs : 0 < As) (hDs : 0 < Ds)
    (hlams : 0 < lams) (ebs : bs = Vs / (Gs * lams))
    (excs : xcs = Xs - Vs / Gs * log (ts / taus)) (elnus : lnus = log (As * Ds) - xcs / lams) :
    lnus = log (As * Ds) - Xs / lams + bs * log (ts / taus) := by
  subst elnus excs ebs
  ring

/-- The derivative of ln u with respect to time is the Weibull shape parameter divided by the time, bs/ts. -/
theorem deriv_log_u_wrt_time (Xs Gs Vs taus ts As Ds lams bs : ℝ) (hXs : 0 < Xs) (hGs : 0 < Gs) (hVs : 0 < Vs)
    (htaus : 0 < taus) (hts : 0 < ts) (hAs : 0 < As) (hDs : 0 < Ds) (hlams : 0 < lams)
    (ebs : bs = Vs / (Gs * lams)) :
    deriv (fun ts ↦ log (As * Ds) - (Xs - Vs / Gs * log (ts / taus)) / lams) ts = bs / ts := by
  subst ebs
  have hder : HasDerivAt (fun ts ↦ log (As * Ds) - (Xs - Vs / Gs * log (ts / taus)) / lams) _ ts :=
    ((((((hasDerivAt_id' _).div_const taus).log (by positivity)).const_mul (Vs / Gs)).const_sub Xs).div_const lams).const_sub (log (As * Ds))
  rw [hder.deriv]
  field_simp

/-- At the same time and area, ln u at voltage Ws minus ln u at voltage Vs equals (Ws − Vs)/(Gs·lams) times ln(ts/taus). -/
theorem log_u_difference_between_voltages (Xs Gs Vs Ws taus ts As Ds lams xcs lnus : ℝ) (hXs : 0 < Xs) (hGs : 0 < Gs)
    (hVs : 0 < Vs) (hWs : 0 < Ws) (htaus : 0 < taus) (hts : 0 < ts) (hAs : 0 < As)
    (hDs : 0 < Ds) (hlams : 0 < lams) (excs : xcs = Xs - Vs / Gs * log (ts / taus))
    (elnus : lnus = log (As * Ds) - xcs / lams) :
    log (As * Ds) - (Xs - Ws / Gs * log (ts / taus)) / lams - lnus = (Ws - Vs) / (Gs * lams) * log (ts / taus) := by
  subst elnus excs
  ring

end ExtrinsicBreakdownOfOxidesWithAn
